import Mathlib

/-!
# Diffusion-limited oxygen reduction on gold particles on an aluminium pad

Gold-coated particles stand on a corroding aluminium pad under a moist layer of thickness dd. Oxygen diffuses steadily from the top, at concentration c₀, to the wetted metal, where its concentration vanishes. Current density is proportional to the normal concentration gradient; iL is its value on a flat pad.

Gold hemispheres of radius b cover the fraction ff of the plan area A, so the wetted areas are Aa = (1 − ff)A for aluminium and Ac = 2·ff·A for gold. Near an isolated hemisphere with b ≪ dd, the concentration in units of c₀/dd is r·cos(ph)·(1 − b³/r³), where r is the distance from its centre and ph the angle from the vertical. igold is the current density on the gold divided by iL.

y is the height above the pad, and yb the height of a raised flat electrode.
-/

open Real

namespace DiffusionLimitedOxygenReductionOnGold

/-- For hemispheres on the pad, the wetted area per plan area, (Aa/A)(1 + Ac/Aa) = (1 − ff)(1 + 2·ff/(1 − ff)), equals 1 + ff. -/
theorem wetted_area_ratio_eq_one_add_coverage (ff : ℝ) (hff : 0 < ff) (hne : 1 - ff ≠ 0) :
    (1 - ff) * (1 + 2 * ff / (1 - ff)) = 1 + ff := by
  field_simp
  ring

/-- The radial derivative of the concentration r·cos(ph)·(1 − b³/r³) at the gold surface r = b, which is the relative current density igold, equals 3·cos(ph). -/
theorem hemisphere_current_density_eq_three_cos (b ph igold : ℝ) (hb : 0 < b) (hph : 0 < ph)
    (eigold : igold = deriv (fun r ↦ r * cos ph * (1 - b ^ 3 / r ^ 3)) b) :
    igold = 3 * cos ph := by
  subst eigold
  have hder : HasDerivAt (fun r ↦ r * cos ph * (1 - b ^ 3 / r ^ 3)) _ b :=
    ((hasDerivAt_id' _).mul_const (cos ph)).fun_mul (((hasDerivAt_const _ (b ^ 3)).fun_div ((hasDerivAt_id' _).fun_pow 3) (by positivity)).const_sub 1)
  rw [hder.deriv]
  field_simp
  ring

/-- The linear concentration profile (y − yb)/(dd − yb), in units of c₀, above a flat electrode at height yb has a slope 1/(1 − yb/dd) times the flat-pad slope 1/dd. -/
theorem raised_flat_electrode_relative_gradient (y dd yb : ℝ) (hy : 0 < y) (hdd : 0 < dd) (hyb : 0 < yb) (hne : dd - yb ≠ 0)
    (hne1 : 1 - yb / dd ≠ 0) :
    dd * deriv (fun y ↦ (y - yb) / (dd - yb)) y = 1 / (1 - yb / dd) := by
  have hder : HasDerivAt (fun y ↦ (y - yb) / (dd - yb)) _ y :=
    ((hasDerivAt_id' _).sub_const yb).div_const (dd - yb)
  rw [hder.deriv]
  field_simp

end DiffusionLimitedOxygenReductionOnGold
